import Mathlib

/-!
# Timing sensitivity of a cyclic metal recess

A metal line is recessed in nn cycles. Each cycle oxidizes bare metal for an intended time t, and a strip then removes all of the oxide and no metal. The metal depth consumed per cycle is modelled as d0 · log(1 + t/tau), with a constant depth d0 and a constant time tau, the same in every cycle. Equivalently, the depth y consumed since the last strip grows at the rate (d0/tau) · exp(−y/d0). The symbol ep is a fractional error common to all cycles: of the oxidation time where it multiplies t as 1 + ep, and of tau where it multiplies tau as 1 + ep. The sensitivity of the depth y to the timing error, meaning its derivative with respect to that error at zero error, is d0 · (1 − exp(−y/d0)).
-/

open Real

namespace TimingSensitivityOfACyclicMetal

/-- The derivative of the total recess with respect to the fractional error of the oxidation time, taken at zero error and divided by the intended recess, is t/(t + tau) divided by log(1 + t/tau). -/
theorem relative_recess_sensitivity_to_oxidation_time (t tau d0 nn : ℝ) (ht : 0 < t) (htau : 0 < tau) (hd0 : 0 < d0) (hnn : 0 < nn)
    (hne : nn * d0 * log (1 + t / tau) ≠ 0) (hne1 : log (1 + t / tau) ≠ 0) :
    deriv (fun ep ↦ nn * d0 * log (1 + t * (1 + ep) / tau)) 0 / (nn * d0 * log (1 + t / tau)) = t / (t + tau) / log (1 + t / tau) := by
  have hder : HasDerivAt (fun ep ↦ nn * d0 * log (1 + t * (1 + ep) / tau)) _ 0 :=
    ((((((hasDerivAt_id' _).const_add 1).const_mul t).div_const tau).const_add 1).log (by positivity)).const_mul (nn * d0)
  rw [hder.deriv]
  field_simp
  ring

/-- The timing sensitivity d0 · (1 − exp(−y/d0)) changes with the consumed depth y at a rate equal to one minus the sensitivity divided by d0. -/
theorem timing_sensitivity_satisfies_depth_equation (d0 y : ℝ) (hd0 : 0 < d0) (hy : 0 < y) :
    deriv (fun y ↦ d0 * (1 - exp ((-y) / d0))) y = 1 - d0 * (1 - exp ((-y) / d0)) / d0 := by
  have hder : HasDerivAt (fun y ↦ d0 * (1 - exp ((-y) / d0))) _ y :=
    (((hasDerivAt_id' _).fun_neg.div_const d0).exp.const_sub 1).const_mul d0
  rw [hder.deriv]
  field_simp
  ring

/-- The derivative of the logarithmic factor of the depth with respect to the fractional error of tau, taken at zero error and divided by that factor, is −t/(t + tau) divided by log(1 + t/tau). -/
theorem relative_depth_sensitivity_to_time_constant (t tau : ℝ) (ht : 0 < t) (htau : 0 < tau) (hne : log (1 + t / tau) ≠ 0)
    (hne1 : tau * (1 + 0) ≠ 0) :
    deriv (fun ep ↦ log (1 + t / (tau * (1 + ep)))) 0 / log (1 + t / tau) = (-(t / (t + tau))) / log (1 + t / tau) := by
  have hder : HasDerivAt (fun ep ↦ log (1 + t / (tau * (1 + ep)))) _ 0 :=
    (((hasDerivAt_const _ t).fun_div (((hasDerivAt_id' _).const_add 1).const_mul tau) (by positivity)).const_add 1).log (by positivity)
  rw [hder.deriv]
  field_simp
  ring

end TimingSensitivityOfACyclicMetal
